import Mathlib

/-!
# Surface conduction and diffuse scattering in a thin film

A film with a spherical Fermi surface conducts through its bulk and, in parallel, through two equal surface sheets. Either surface reflects a fraction a of the bulk carriers specularly and the rest diffusely, without drift. In the first two theorems b = exp(−d/(λμ)), with film thickness d, bulk mean free path λ and cosine μ of the angle to the normal. To first order, diffuse reflection lowers the sheet conductance by the bulk conductivity times the length w = (3/8)(1 − a)λ. In the theorem on resistivity, x is the thickness, g the bulk conductivity and b the conductance of both surface sheets together minus w·g. In the theorems after it, two films that differ only in their thicknesses x and y have the sheet conductances u and v.
-/

open Real

namespace SurfaceConductionAndDiffuseScatteringIn

/-- The fraction (1 − a)/(1 − ab) of the bulk drift that carriers lack on leaving a surface is the sum of two parts: 1 − a from diffuse reflection, and ab times the fraction itself, carried over from the other surface and kept in specular reflection. -/
theorem missing_drift_fraction_satisfies_balance (a b : ℝ) (ha : 0 < a) (hb : 0 < b) (hne : 1 - a * b ≠ 0) :
    (1 - a) / (1 - a * b) = 1 - a + a * b * (1 - a) / (1 - a * b) := by
  field_simp
  ring

/-- For carriers leaving at a given angle, the diffuse loss in a film of finite thickness is smaller than the first-order loss by the fraction b(1 − a)/(1 − ab) of the latter. -/
theorem relative_excess_of_first_order_loss (a b : ℝ) (ha : 0 < a) (hb : 0 < b) (hne : 1 - a * b ≠ 0) :
    1 - (1 - b) / (1 - a * b) = b * (1 - a) / (1 - a * b) := by
  grind

/-- For positive b and g, the derivative of the film's resistivity 1/(g + b/x) with respect to thickness is the resistivity squared times b/x². -/
theorem deriv_resistivity_wrt_thickness (x b g : ℝ) (hx : 0 < x) (hb : 0 < b) (hg : 0 < g) :
    deriv (fun x ↦ 1 / (g + b / x)) x = (1 / (g + b / x)) ^ 2 * b / x ^ 2 := by
  have hder : HasDerivAt (fun x ↦ 1 / (g + b / x)) _ x :=
    (hasDerivAt_const _ 1).fun_div (((hasDerivAt_const _ b).fun_div (hasDerivAt_id' _) (by positivity)).const_add g) (by positivity)
  rw [hder.deriv]
  field_simp
  ring

/-- A straight line is drawn through the sheet conductances of the two films against thickness. The derivative of its intercept with respect to the first film's thickness x is −y/(y − x) times its slope. -/
theorem deriv_intercept_wrt_first_thickness (x y u v : ℝ) (hx : 0 < x) (hy : 0 < y) (hu : 0 < u) (hv : 0 < v) (hne : y - x ≠ 0) :
    deriv (fun x ↦ (y * u - x * v) / (y - x)) x = (-y) / (y - x) * (v - u) / (y - x) := by
  have hder : HasDerivAt (fun x ↦ (y * u - x * v) / (y - x)) _ x :=
    (((hasDerivAt_id' _).mul_const v).const_sub (y * u)).fun_div ((hasDerivAt_id' _).const_sub y) hne
  rw [hder.deriv]
  field_simp
  ring

/-- The derivative of the same intercept with respect to the second film's thickness y is x/(y − x) times the slope of the line. -/
theorem deriv_intercept_wrt_second_thickness (x y u v : ℝ) (hx : 0 < x) (hy : 0 < y) (hu : 0 < u) (hv : 0 < v) (hne : y - x ≠ 0) :
    deriv (fun y ↦ (y * u - x * v) / (y - x)) y = x / (y - x) * (v - u) / (y - x) := by
  have hder : HasDerivAt (fun y ↦ (y * u - x * v) / (y - x)) _ y :=
    (((hasDerivAt_id' _).mul_const u).sub_const (x * v)).fun_div ((hasDerivAt_id' _).sub_const x) hne
  rw [hder.deriv]
  field_simp
  ring

/-- The sheet conductance of one surface is obtained from the two films as half the sum of the line's intercept and w times its slope. At fixed w, its derivative with respect to the first film's thickness x is −(y − w)/(2(y − x)) times the slope. -/
theorem deriv_surface_conductance_wrt_first_thickness (x y u v w : ℝ) (hx : 0 < x) (hy : 0 < y) (hu : 0 < u) (hv : 0 < v) (hw : 0 < w)
    (hne : 2 * (y - x) ≠ 0) (hne1 : y - x ≠ 0) :
    deriv (fun x ↦ (y * u - x * v + w * (v - u)) / (2 * (y - x))) x = (-(y - w)) / (2 * (y - x)) * (v - u) / (y - x) := by
  have hder : HasDerivAt (fun x ↦ (y * u - x * v + w * (v - u)) / (2 * (y - x))) _ x :=
    ((((hasDerivAt_id' _).mul_const v).const_sub (y * u)).add_const (w * (v - u))).fun_div (((hasDerivAt_id' _).const_sub y).const_mul 2) hne
  rw [hder.deriv]
  field_simp
  ring

/-- At fixed w, the derivative of the same surface conductance with respect to the second film's thickness y is (x − w)/(2(y − x)) times the slope of the line. -/
theorem deriv_surface_conductance_wrt_second_thickness (x y u v w : ℝ) (hx : 0 < x) (hy : 0 < y) (hu : 0 < u) (hv : 0 < v) (hw : 0 < w)
    (hne : 2 * (y - x) ≠ 0) (hne1 : y - x ≠ 0) :
    deriv (fun y ↦ (y * u - x * v + w * (v - u)) / (2 * (y - x))) y = (x - w) / (2 * (y - x)) * (v - u) / (y - x) := by
  have hder : HasDerivAt (fun y ↦ (y * u - x * v + w * (v - u)) / (2 * (y - x))) _ y :=
    ((((hasDerivAt_id' _).mul_const u).sub_const (x * v)).add_const (w * (v - u))).fun_div (((hasDerivAt_id' _).sub_const x).const_mul 2) hne
  rw [hder.deriv]
  field_simp
  ring

/-- At fixed w, the derivative of the conductance of one surface with respect to the first film's sheet conductance u is (y − w)/(2(y − x)). -/
theorem deriv_surface_conductance_wrt_first_film_conductance (x y u v w : ℝ) (hx : 0 < x) (hy : 0 < y) (hu : 0 < u) (hv : 0 < v) (hw : 0 < w)
    (hne : 2 * (y - x) ≠ 0) :
    deriv (fun u ↦ (y * u - x * v + w * (v - u)) / (2 * (y - x))) u = (y - w) / (2 * (y - x)) := by
  have hder : HasDerivAt (fun u ↦ (y * u - x * v + w * (v - u)) / (2 * (y - x))) _ u :=
    ((((hasDerivAt_id' _).const_mul y).sub_const (x * v)).fun_add (((hasDerivAt_id' _).const_sub v).const_mul w)).div_const (2 * (y - x))
  rw [hder.deriv]
  ring

/-- At fixed w, the derivative of the conductance of one surface with respect to the second film's sheet conductance v is −(x − w)/(2(y − x)). -/
theorem deriv_surface_conductance_wrt_second_film_conductance (x y u v w : ℝ) (hx : 0 < x) (hy : 0 < y) (hu : 0 < u) (hv : 0 < v) (hw : 0 < w)
    (hne : 2 * (y - x) ≠ 0) :
    deriv (fun v ↦ (y * u - x * v + w * (v - u)) / (2 * (y - x))) v = (-(x - w)) / (2 * (y - x)) := by
  have hder : HasDerivAt (fun v ↦ (y * u - x * v + w * (v - u)) / (2 * (y - x))) _ v :=
    ((((hasDerivAt_id' _).const_mul x).const_sub (y * u)).fun_add (((hasDerivAt_id' _).sub_const u).const_mul w)).div_const (2 * (y - x))
  rw [hder.deriv]
  ring

end SurfaceConductionAndDiffuseScatteringIn
